import Mathlib

/-!
# Carbon solubility and the constitutional supersaturation limit in SiC solution growth

A SiC crystal grows steadily with a planar front from a carbon-bearing solution that gets hotter away from the front. The front is in local equilibrium, and carbon reaches it by diffusion alone. The solubility depends exponentially on inverse temperature, and q is the heat of solution divided by the gas constant.

In the first theorem, sol is the carbon solubility at temperature t, and u is its value at the reference temperature p.

In the second, t is the interface temperature, u the carbon concentration in the liquid at the front, ks that in the crystal, d the diffusivity of carbon, g the temperature gradient in the liquid, and f the factor by which another solvent multiplies the solubility. The limit vsimple is the growth rate at which the carbon profile and the equilibrium curve start with equal slopes at the front. Concentrations are moles per volume.
-/

open Real

namespace CarbonSolubilityAndTheConstitutionalSupersaturation

/-- The derivative of the carbon solubility with respect to temperature is q times the solubility, divided by the temperature squared. -/
theorem deriv_solubility_wrt_temperature (u q t p sol : ℝ) (hu : 0 < u) (hq : 0 < q) (ht : 0 < t) (hp : 0 < p)
    (esol : sol = u * exp ((-q) * (1 / t - 1 / p))) :
    deriv (fun t ↦ u * exp ((-q) * (1 / t - 1 / p))) t = q * sol / t ^ 2 := by
  subst esol
  have hder : HasDerivAt (fun t ↦ u * exp ((-q) * (1 / t - 1 / p))) _ t :=
    ((((hasDerivAt_const _ 1).fun_div (hasDerivAt_id' _) (by positivity)).sub_const (1 / p)).const_mul (-q)).exp.const_mul u
  rw [hder.deriv]
  ring

/-- If the solubility is multiplied by f while d, g, q, t and ks stay the same, the growth rate limit is multiplied by f (ks − u) / (ks − f u). -/
theorem growth_rate_limit_ratio_of_solubility_factor (d g u q f ks t vsimple : ℝ) (hd : 0 < d) (hg : 0 < g) (hu : 0 < u) (hq : 0 < q)
    (hf : 0 < f) (hks : 0 < ks) (ht : 0 < t) (hne : t ^ 2 * (ks - u) ≠ 0)
    (hne1 : vsimple ≠ 0) (hne2 : t ^ 2 * (ks - f * u) ≠ 0) (hne3 : ks - f * u ≠ 0)
    (evsimple : vsimple = d * g * q * u / (t ^ 2 * (ks - u))) :
    d * g * q * (f * u) / (t ^ 2 * (ks - f * u)) / vsimple = f * (ks - u) / (ks - f * u) := by
  subst evsimple
  field_simp

end CarbonSolubilityAndTheConstitutionalSupersaturation
